import Mathlib

/-!
# Acid formation at the bottom of a photoresist film

A resist film containing a photoacid generator in an absorbing matrix is exposed to monochromatic light that travels straight down and is not returned by the substrate. The dose is low enough that the absorption coefficients keep their initial values. aP and aM are the Napierian absorption coefficients of generator and matrix, z is the depth below the film surface, and D is the film thickness. The fluence at depth z, divided by the fluence entering the film, is exp(−(aP + aM)·z). Acid forms only from photons absorbed by the generator, with a constant yield per photon. The acid density at the bottom, divided by this yield and the entering fluence, is aP·exp(−(aP + aM)·D). The generator loading changes aP, while aM and D stay fixed.
-/

open Real

namespace AcidFormationAtTheBottomOf

/-- The derivative of the relative fluence with respect to depth z is −(aP + aM) times the relative fluence itself. -/
theorem relative_fluence_depth_derivative (aP aM z : ℝ) (haP : 0 < aP) (haM : 0 < aM) (hz : 0 < z) :
    deriv (fun z ↦ exp ((-(aP + aM)) * z)) z = (-(aP + aM)) * exp ((-(aP + aM)) * z) := by
  have hder : HasDerivAt (fun z ↦ exp ((-(aP + aM)) * z)) _ z :=
    ((hasDerivAt_id' _).const_mul (-(aP + aM))).exp
  rw [hder.deriv]
  ring

/-- The derivative of the scaled acid density at the film bottom with respect to the generator coefficient aP is (1 − aP·D)·exp(−(aP + aM)·D). -/
theorem scaled_bottom_acid_derivative_in_generator_coefficient (aP aM D : ℝ) (haP : 0 < aP) (haM : 0 < aM) (hD : 0 < D) :
    deriv (fun aP ↦ aP * exp ((-(aP + aM)) * D)) aP = (1 - aP * D) * exp ((-(aP + aM)) * D) := by
  have hder : HasDerivAt (fun aP ↦ aP * exp ((-(aP + aM)) * D)) _ aP :=
    (hasDerivAt_id' _).fun_mul (((hasDerivAt_id' _).add_const aM).fun_neg.mul_const D).exp
  rw [hder.deriv]
  ring

end AcidFormationAtTheBottomOf
